import Mathlib

/-!
# Trial functions for the growth time of an oxide film

An oxide film of uniform thickness X grows on a metal electrode as the field in the film drives cations outwards. The film carries no space charge, and the potential drop V across it is fixed. The growth rate is dX/dt = u·exp(X₁/X) with constant u and X₁ = qaV/(2kT), where q is the cation charge, a the full length of the first jump, k Boltzmann's constant and T the temperature. The variable z = X₁/X is positive and dimensionless. With the rate law continued formally down to zero thickness, the time to grow from zero to X is X₁/u times the integral of exp(−s)/s² over s from z to infinity. The trial functions exp(−z)/(z(z+2)) and exp(−z)/(z(z+1)) serve as lower and upper bounds on this integral.
-/

open Real

namespace TrialFunctionsForTheGrowthTime

/-- For z > 0, the negative derivative of the lower trial function exp(−z)/(z(z+2)) with respect to z equals the growth-time integrand exp(−z)/z² times the factor 1 − 2/(z+2)². -/
theorem neg_deriv_lower_trial_function (z : ℝ) (hz : 0 < z) :
    -deriv (fun z ↦ exp (-z) / (z * (z + 2))) z = exp (-z) / z ^ 2 * (1 - 2 / (z + 2) ^ 2) := by
  have hder : HasDerivAt (fun z ↦ exp (-z) / (z * (z + 2))) _ z :=
    (hasDerivAt_id' _).fun_neg.exp.fun_div ((hasDerivAt_id' _).fun_mul ((hasDerivAt_id' _).add_const 2)) (by positivity)
  rw [hder.deriv]
  field_simp
  ring

/-- For z > 0, the negative derivative of the upper trial function exp(−z)/(z(z+1)) with respect to z equals the growth-time integrand exp(−z)/z² times the factor 1 + z/(z+1)². -/
theorem neg_deriv_upper_trial_function (z : ℝ) (hz : 0 < z) :
    -deriv (fun z ↦ exp (-z) / (z * (z + 1))) z = exp (-z) / z ^ 2 * (1 + z / (z + 1) ^ 2) := by
  have hder : HasDerivAt (fun z ↦ exp (-z) / (z * (z + 1))) _ z :=
    (hasDerivAt_id' _).fun_neg.exp.fun_div ((hasDerivAt_id' _).fun_mul ((hasDerivAt_id' _).add_const 1)) (by positivity)
  rw [hder.deriv]
  field_simp
  ring

end TrialFunctionsForTheGrowthTime
